import Mathlib

/-!
# Clausius–Mossotti relation for a cubic array of polarisable molecules

Molecules of polarisability a form a dilute simple cubic lattice of number density N; y = Na. They respond linearly to the local field and interact as point dipoles (atomic units, no retardation, long wavelengths).

For a longitudinal wave with external field E_ext, the polarisation is P = y(E_ext − 8πP/3), the macroscopic field is E_mac = E_ext − 4πP, and pol is P/E_ext. The dielectric constant is ε_M = 1 + 4πP/E_mac. In the Bessel identity, used in summing the dipole fields, x is wave number times distance.

In the kernel description, k is the wave number, hd = −yk² the density response of non-interacting molecules of polarisability a, and fk = −(4π/3)/k² the kernel.

For a single resonance, x is the frequency, r the molecular resonance frequency, y the static value of Na, and aw its value at frequency x.
-/

open Real

namespace ClausiusMossottiRelationForACubic

/-- For x > 0, the derivative of j₁(x)/x is −j₂(x)/x, with the spherical Bessel functions j₁ and j₂ written out in sines and cosines. -/
theorem deriv_spherical_bessel_j1_div_x (x : ℝ) (hx : 0 < x) :
    deriv (fun x ↦ (sin x / x ^ 2 - cos x / x) / x) x = (-((3 / x ^ 3 - 1 / x) * sin x - 3 * cos x / x ^ 2)) / x := by
  have hder : HasDerivAt (fun x ↦ (sin x / x ^ 2 - cos x / x) / x) _ x :=
    (((hasDerivAt_id' _).sin.fun_div ((hasDerivAt_id' _).fun_pow 2) (by positivity)).fun_sub ((hasDerivAt_id' _).cos.fun_div (hasDerivAt_id' _) (by positivity))).fun_div (hasDerivAt_id' _) (by positivity)
  rw [hder.deriv]
  field_simp
  ring

/-- If the polarisation per unit external field is pol = y/(1 + 8πy/3), then 4π·pol/(1 − 4π·pol), which is 4πP/E_mac, equals the Clausius–Mossotti expression 4πy/(1 − 4πy/3). Here y > 0 and the denominators are nonzero. -/
theorem clausius_mossotti_from_external_field_response (y pol : ℝ) (hy : 0 < y) (hne : 1 - 4 * π * pol ≠ 0) (hne1 : 1 - 4 * π * y / 3 ≠ 0)
    (epol : pol = y / (1 + 8 * π * y / 3)) :
    4 * π * pol / (1 - 4 * π * pol) = 4 * π * y / (1 - 4 * π * y / 3) := by
  subst epol
  field_simp
  ring

/-- With the response hd = −yk² and the kernel fk = −(4π/3)/k², the screened response hd/(1 − fk·hd) multiplied by −4π/k² equals 4πy/(1 − 4πy/3). Here k and y are positive and the denominators are nonzero. -/
theorem clausius_mossotti_from_long_range_kernel (k y fk hd : ℝ) (hk : 0 < k) (hy : 0 < y) (hne : 1 - fk * hd ≠ 0)
    (hne1 : 1 - 4 * π * y / 3 ≠ 0) (efk : fk = (-(4 * π / 3)) / k ^ 2)
    (ehd : hd = (-y) * k ^ 2) :
    (-4) * π / k ^ 2 * hd / (1 - fk * hd) = 4 * π * y / (1 - 4 * π * y / 3) := by
  subst ehd efk
  field_simp

/-- For a single molecular resonance, aw = yr²/(r² − x²), the Clausius–Mossotti expression 4π·aw/(1 − 4π·aw/3) equals 4πyr²/(r²(1 − 4πy/3) − x²). Here x, r and y are positive and the denominators are nonzero. -/
theorem clausius_mossotti_for_single_resonance (x r y aw : ℝ) (hx : 0 < x) (hr : 0 < r) (hy : 0 < y) (hne : r ^ 2 - x ^ 2 ≠ 0)
    (hne1 : 1 - 4 * π * aw / 3 ≠ 0) (hne2 : r ^ 2 * (1 - 4 * π * y / 3) - x ^ 2 ≠ 0)
    (eaw : aw = y * r ^ 2 / (r ^ 2 - x ^ 2)) :
    4 * π * aw / (1 - 4 * π * aw / 3) = 4 * π * y * r ^ 2 / (r ^ 2 * (1 - 4 * π * y / 3) - x ^ 2) := by
  subst eaw
  field_simp
  ring

/-- For positive x, r and y, and away from its pole, the single-resonance dielectric function 1 + 4πyr²/(ω_T² − x²) equals (ω_L² − x²)/(ω_T² − x²), where ω_T² stands for r²(1 − 4πy/3) and ω_L² for r²(1 + 8πy/3). -/
theorem single_resonance_dielectric_function_as_ratio (x r y : ℝ) (hx : 0 < x) (hr : 0 < r) (hy : 0 < y)
    (hne : r ^ 2 * (1 - 4 * π * y / 3) - x ^ 2 ≠ 0) :
    1 + 4 * π * y * r ^ 2 / (r ^ 2 * (1 - 4 * π * y / 3) - x ^ 2) = (r ^ 2 * (1 + 8 * π * y / 3) - x ^ 2) / (r ^ 2 * (1 - 4 * π * y / 3) - x ^ 2) := by
  grind

end ClausiusMossottiRelationForACubic
